import Mathlib

/-!
# Surface potential and gate charge as derivatives of a quadratic function for a MOS stack

A gate and an oxide lie on silicon whose depletion layer and interface states respond to the surface potential ψ. Their response is modelled by a constant capacitance cb, with charge −cb·ψ. The oxide capacitance is co, and sg is a uniform test charge placed at the silicon surface. Charges and capacitances are per unit area. The gate voltage vg is measured from the work-function difference between gate and bulk silicon, divided by the elementary charge. All four quantities are taken as positive.

The stack is described by the function Φ = −co·(vg − ψ)²/2 − cb·ψ²/2 + sg·ψ. It is stationary in ψ at the surface potential pst = (co·vg + sg)/(co + cb), and the theorems differentiate its value there. The gate charge is co·(vg − pst).
-/

open Real

namespace SurfacePotentialAndGateChargeAs

/-- The derivative of the stationary value of Φ with respect to the test charge sg, at fixed gate voltage, is the surface potential pst. -/
theorem deriv_stationary_value_surface_charge_eq_surface_potential (co cb vg sg pst : ℝ) (hco : 0 < co) (hcb : 0 < cb) (hvg : 0 < vg) (hsg : 0 < sg)
    (epst : pst = (co * vg + sg) / (co + cb)) :
    deriv (fun sg ↦ (-co) * (vg - (co * vg + sg) / (co + cb)) ^ 2 / 2 - cb * ((co * vg + sg) / (co + cb)) ^ 2 / 2 + sg * ((co * vg + sg) / (co + cb))) sg = pst := by
  subst epst
  have hder : HasDerivAt (fun sg ↦ (-co) * (vg - (co * vg + sg) / (co + cb)) ^ 2 / 2 - cb * ((co * vg + sg) / (co + cb)) ^ 2 / 2 + sg * ((co * vg + sg) / (co + cb))) _ sg :=
    ((((((((hasDerivAt_id' _).const_add (co * vg)).div_const (co + cb)).const_sub vg).fun_pow 2).const_mul (-co)).div_const 2).fun_sub ((((((hasDerivAt_id' _).const_add (co * vg)).div_const (co + cb)).fun_pow 2).const_mul cb).div_const 2)).fun_add ((hasDerivAt_id' _).fun_mul (((hasDerivAt_id' _).const_add (co * vg)).div_const (co + cb)))
  rw [hder.deriv]
  grind

/-- The derivative of the stationary value of Φ with respect to the gate voltage vg, at fixed test charge, is minus the gate charge. -/
theorem deriv_stationary_value_gate_voltage_eq_neg_gate_charge (co cb vg sg pst : ℝ) (hco : 0 < co) (hcb : 0 < cb) (hvg : 0 < vg) (hsg : 0 < sg)
    (epst : pst = (co * vg + sg) / (co + cb)) :
    deriv (fun vg ↦ (-co) * (vg - (co * vg + sg) / (co + cb)) ^ 2 / 2 - cb * ((co * vg + sg) / (co + cb)) ^ 2 / 2 + sg * ((co * vg + sg) / (co + cb))) vg = (-co) * (vg - pst) := by
  subst epst
  have hder : HasDerivAt (fun vg ↦ (-co) * (vg - (co * vg + sg) / (co + cb)) ^ 2 / 2 - cb * ((co * vg + sg) / (co + cb)) ^ 2 / 2 + sg * ((co * vg + sg) / (co + cb))) _ vg :=
    ((((((hasDerivAt_id' _).fun_sub ((((hasDerivAt_id' _).const_mul co).add_const sg).div_const (co + cb))).fun_pow 2).const_mul (-co)).div_const 2).fun_sub (((((((hasDerivAt_id' _).const_mul co).add_const sg).div_const (co + cb)).fun_pow 2).const_mul cb).div_const 2)).fun_add (((((hasDerivAt_id' _).const_mul co).add_const sg).div_const (co + cb)).const_mul sg)
  rw [hder.deriv]
  grind

end SurfacePotentialAndGateChargeAs
